import Mathlib

/-!
# Collapse of a cap wafer onto a shallow cavity floor: bending, adhesion and barriers

An unloaded elastic cap (thin plate, thickness h, flexural rigidity D, small slopes) is clamped over a long cavity of half-width a and depth d. Contact with the rigid floor lowers the energy by W per area. Energies are per unit cavity length, zero for the flat cap. The touching shapes considered have two free spans of length l, each with deflection d(3(x/l)² − 2(x/l)³), x being the distance from the rim, and bending energy 6Dd²/l³. With bending and adhesion alone, each half has energy u(l) = 6Dd²/l³ − W(a − l). The stuck state, for a > L, has l = L = (18Dd²/W)^(1/4); the line-contact shape has l = a. D often appears as WL⁴/(18d²), and lam = a/L. Mid-plane stretching, where included, adds S = (108/25)·bet·Dd²/(al²), with bet = (d/h)².
-/

open Real

namespace CollapseOfACapWaferOnto

/-- At the end of the span, x = l, the cubic deflection equals the cavity depth d. -/
theorem cubic_span_reaches_floor (l d : ℝ) (hl : 0 < l) (hd : 0 < d) :
    d * (3 * (l / l) ^ 2 - 2 * (l / l) ^ 3) = d := by
  field_simp
  ring

/-- The derivative of the cubic deflection with respect to x is (6d/l)(x/l)(1 − x/l). -/
theorem cubic_span_slope (x l d : ℝ) (hx : 0 < x) (hl : 0 < l) (hd : 0 < d) :
    deriv (fun x ↦ d * (3 * (x / l) ^ 2 - 2 * (x / l) ^ 3)) x = 6 * d / l * (x / l) * (1 - x / l) := by
  have hder : HasDerivAt (fun x ↦ d * (3 * (x / l) ^ 2 - 2 * (x / l) ^ 3)) _ x :=
    (((((hasDerivAt_id' _).div_const l).fun_pow 2).const_mul 3).fun_sub ((((hasDerivAt_id' _).div_const l).fun_pow 3).const_mul 2)).const_mul d
  rw [hder.deriv]
  ring

/-- At mid-span, x = l/2, the slope of the cubic deflection is 3d/(2l). -/
theorem cubic_slope_at_midspan (l d : ℝ) (hl : 0 < l) (hd : 0 < d) :
    deriv (fun x ↦ d * (3 * (x / l) ^ 2 - 2 * (x / l) ^ 3)) (l / 2) = 3 * d / (2 * l) := by
  have hder : HasDerivAt (fun x ↦ d * (3 * (x / l) ^ 2 - 2 * (x / l) ^ 3)) _ (l / 2) :=
    (((((hasDerivAt_id' _).div_const l).fun_pow 2).const_mul 3).fun_sub ((((hasDerivAt_id' _).div_const l).fun_pow 3).const_mul 2)).const_mul d
  rw [hder.deriv]
  field_simp
  ring

/-- With D = WL⁴/(18d²), the bending and adhesion energy u(l) of one half of the cap equals W(L⁴/(3l³) + l − a). -/
theorem half_cap_energy_in_terms_of_equilibrium_span (l a d W L : ℝ) (hl : 0 < l) (ha : 0 < a) (hd : 0 < d) (hW : 0 < W) (hL : 0 < L) :
    6 * (W * L ^ 4 / (18 * d ^ 2)) * d ^ 2 / l ^ 3 - W * (a - l) = W * (L ^ 4 / (3 * l ^ 3) + l - a) := by
  field_simp
  ring

/-- The difference between u(l) and u(L) = W(4L/3 − a) factorises as W(l − L)²(3l² + 2Ll + L²)/(3l³). -/
theorem half_cap_excess_energy_factorises (l a W L : ℝ) (hl : 0 < l) (ha : 0 < a) (hW : 0 < W) (hL : 0 < L) :
    W * (L ^ 4 / (3 * l ^ 3) + l - a) - W * (4 * L / 3 - a) = W * (l - L) ^ 2 * (3 * l ^ 2 + 2 * L * l + L ^ 2) / (3 * l ^ 3) := by
  field_simp
  ring

/-- With a = lam·L, the line-contact energy 12Dd²/a³, which is the barrier against collapse, equals 2WL/(3·lam³). -/
theorem line_contact_energy_in_terms_of_width_ratio (d W L lam : ℝ) (hd : 0 < d) (hW : 0 < W) (hL : 0 < L) (hlam : 0 < lam) :
    12 * (W * L ^ 4 / (18 * d ^ 2)) * d ^ 2 / (lam * L) ^ 3 = 2 * W * L / (3 * lam ^ 3) := by
  field_simp
  ring

/-- The line-contact energy minus the stuck-state energy 2W(4L/3 − a) equals (2WL/3)(lam − 1)²(3·lam² + 2·lam + 1)/lam³. For lam > 1 this difference is the barrier against release. -/
theorem release_barrier_factorises (W L lam : ℝ) (hW : 0 < W) (hL : 0 < L) (hlam : 0 < lam) :
    2 * W * L / (3 * lam ^ 3) - 2 * W * (4 * L / 3 - lam * L) = 2 * W * L / 3 * (lam - 1) ^ 2 * (3 * lam ^ 2 + 2 * lam + 1) / lam ^ 3 := by
  field_simp
  ring

/-- At lam = 4/3 the collapse barrier 2WL/(3·lam³) equals 9WL/32. -/
theorem collapse_barrier_at_width_ratio_four_thirds (W L : ℝ) (hW : 0 < W) (hL : 0 < L) :
    2 * W * L / (3 * (4 / 3) ^ 3) = 9 * W * L / 32 := by
  ring

/-- At lam = 4/3 the factorised release barrier equals 9WL/32. -/
theorem release_barrier_at_width_ratio_four_thirds (W L : ℝ) (hW : 0 < W) (hL : 0 < L) :
    2 * W * L / 3 * (4 / 3 - 1) ^ 2 * (3 * (4 / 3) ^ 2 + 2 * (4 / 3) + 1) / (4 / 3) ^ 3 = 9 * W * L / 32 := by
  ring

/-- For two cubic spans of length l, the stretching energy S divided by the bending energy 12Dd²/l³ equals (9/25)·bet·l/a. -/
theorem stretching_to_bending_energy_ratio (l a d D bet : ℝ) (hl : 0 < l) (ha : 0 < a) (hd : 0 < d) (hD : 0 < D) (hbet : 0 < bet) :
    108 / 25 * bet * D * d ^ 2 / (a * l ^ 2) / (12 * D * d ^ 2 / l ^ 3) = 9 / 25 * bet * l / a := by
  field_simp
  ring

/-- For two cubic spans of length L in a cavity of half-width lam·L, the bending, adhesion and stretching energies sum to 2WL(4/3 − lam + 3·bet/(25·lam)). -/
theorem stuck_shape_energy_with_stretching (d W L lam bet : ℝ) (hd : 0 < d) (hW : 0 < W) (hL : 0 < L) (hlam : 0 < lam)
    (hbet : 0 < bet) :
    12 * (W * L ^ 4 / (18 * d ^ 2)) * d ^ 2 / L ^ 3 - 2 * W * (lam * L - L) + 108 / 25 * bet * (W * L ^ 4 / (18 * d ^ 2)) * d ^ 2 / (lam * L * L ^ 2) = 2 * W * L * (4 / 3 - lam + 3 * bet / (25 * lam)) := by
  field_simp
  ring

/-- With D = WL⁴/(18d²), the expression 2W − 36Dd²/l⁴ − (216/25)·bet·Dd²/(al³) for the derivative of 2u(l) + S with respect to l can be rewritten as 2W(l⁴ − L⁴(1 + 6·bet·l/(25a)))/l⁴. -/
theorem span_balance_with_stretching_rearranged (l a d W L bet : ℝ) (hl : 0 < l) (ha : 0 < a) (hd : 0 < d) (hW : 0 < W) (hL : 0 < L)
    (hbet : 0 < bet) :
    2 * W - 36 * (W * L ^ 4 / (18 * d ^ 2)) * d ^ 2 / l ^ 4 - 216 / 25 * bet * (W * L ^ 4 / (18 * d ^ 2)) * d ^ 2 / (a * l ^ 3) = 2 * W * (l ^ 4 - L ^ 4 * (1 + 6 * bet * l / (25 * a))) / l ^ 4 := by
  field_simp
  ring

end CollapseOfACapWaferOnto
